import Mathlib

/-!
# Thickness window of an antiferroelectric memory film

A uniform antiferroelectric film without space charge lies between perfectly screening electrodes with different work functions; there are no interface dipoles. Its nonpolar state persists below the field ff, its polar state above the field fb, both independent of thickness, and r = fb/ff. The window is the range of film thickness in which both states persist at zero applied voltage. At the equal-margin thickness, both states are equally far in field from switching. Theorems in r alone concern the film without a dielectric layer and give thicknesses in units of vv/ff, where vv is the work-function difference divided by the elementary charge.

In the other theorems a dielectric layer lies in series, with no charge at its interface with the film. kf and ki are the absolute permittivities of film (background) and layer, pp is the film's switched polarisation, and dsmall is the layer thickness ki·vv/(pp + kf·fb).
-/

open Real

namespace ThicknessWindowOfAnAntiferroelectricMemory

/-- The upper edge of the window minus the equal-margin thickness is (1 − r)/(r(1 + r)), in units of vv/ff. -/
theorem upper_edge_sub_equal_margin_thickness (r : ℝ) (hr : 0 < r) :
    1 / r - 2 / (1 + r) = (1 - r) / (r * (1 + r)) := by
  field_simp
  ring

/-- The equal-margin thickness minus its first-order form about r = 0, which is 2(1 − r), equals 2r²/(1 + r), in units of vv/ff. -/
theorem equal_margin_thickness_error_about_r_zero (r : ℝ) (hr : 0 < r) :
    2 / (1 + r) - 2 * (1 - r) = 2 * r ^ 2 / (1 + r) := by
  field_simp
  ring

/-- The equal-margin thickness minus its first-order form about r = 1, which is (3 − r)/2, equals (1 − r)²/(2(1 + r)), in units of vv/ff. -/
theorem equal_margin_thickness_error_about_r_one (r : ℝ) (hr : 0 < r) :
    2 / (1 + r) - (3 - r) / 2 = (1 - r) ^ 2 / (2 * (1 + r)) := by
  field_simp
  ring

/-- When the dielectric layer has the thickness dsmall, the two terms whose difference is the upper edge of the window are equal, so this edge lies at zero film thickness. -/
theorem upper_edge_zero_at_dsmall (kf ki vv pp fb dsmall : ℝ) (hkf : 0 < kf) (hki : 0 < ki) (hvv : 0 < vv) (hpp : 0 < pp)
    (hfb : 0 < fb) (edsmall : dsmall = ki * vv / (pp + kf * fb)) :
    (vv - pp * dsmall / ki) / fb = kf * dsmall / ki := by
  subst edsmall
  field_simp
  ring

/-- At the switched polarisation kf·(ff − fb), the two expressions for the layer thickness that closes the window, ki·vv/(pp + kf·fb) and ki·vv·(1 − fb/ff)/pp, have the same value. -/
theorem closure_thicknesses_agree_at_crossover_polarisation (kf ki vv fb ff : ℝ) (hkf : 0 < kf) (hki : 0 < ki) (hvv : 0 < vv) (hfb : 0 < fb)
    (hff : 0 < ff) (hne : kf * (ff - fb) + kf * fb ≠ 0) (hne1 : kf * (ff - fb) ≠ 0) :
    ki * vv / (kf * (ff - fb) + kf * fb) = ki * vv * (1 - fb / ff) / (kf * (ff - fb)) := by
  grind

end ThicknessWindowOfAnAntiferroelectricMemory
